import Mathlib

/-!
# Residual entropy of a crystal with frozen head-to-tail disorder

A model crystal has N independent units, each with two orientations of energies 0 and ε > 0, which freeze at temperature T_f. Its residual entropy (spectroscopic minus calorimetric) is Nk·s(y), where k is Boltzmann's constant and s(y) = ln(1+exp(−y)) + y/(exp(y)+1). The theorems are algebra and calculus steps for this model.

T is temperature, en = ε/k, y = ε/(kT_f), and py = 1/(exp(y)+1) is the fraction frozen in the upper orientation. The variable u is ε/(kT); in the last theorem it is taken at the temperature T_u where the orientations are released on heating.

The vapour is a classical ideal gas with molecular partition function q at fixed molar volume; x is the constant coefficient in the assumed form q/N_A = x·(√T)⁵. N_A is Avogadro's number and R = N_A·k.
-/

open Real

namespace ResidualEntropyOfACrystalWith

/-- For q/N_A = x·(√T)⁵, the temperature derivative of −F/R = T[ln(q/N_A) + 1], with F the molar free energy of the gas, equals ln(q/N_A) + 1 + T·d ln(q/N_A)/dT. This is the spectroscopic entropy divided by R. -/
theorem gas_entropy_from_free_energy (T x : ℝ) (hT : 0 < T) (hx : 0 < x) :
    deriv (fun T ↦ T * (log (x * (√T) ^ 5) + 1)) T = log (x * (√T) ^ 5) + 1 + T * deriv (fun T ↦ log (x * (√T) ^ 5)) T := by
  have hder1 : HasDerivAt (fun T ↦ T * (log (x * (√T) ^ 5) + 1)) _ T :=
    (hasDerivAt_id' _).fun_mul ((((((hasDerivAt_id' _).sqrt (by positivity)).fun_pow 5).const_mul x).log (by positivity)).add_const 1)
  have hder2 : HasDerivAt (fun T ↦ log (x * (√T) ^ 5)) _ T :=
    ((((hasDerivAt_id' _).sqrt (by positivity)).fun_pow 5).const_mul x).log (by positivity)
  rw [hder1.deriv, hder2.deriv]
  ring

/-- For N = 40, the expression (N − n)/(n + 1)·exp(−y), the ratio of the probabilities of n + 1 and n units in the upper orientation, equals 1 at the real value n = (N − exp(y))/(exp(y) + 1). -/
theorem probability_ratio_eq_one_for_forty_units (y : ℝ) (hy : 0 < y) (hne : (40 - exp y) / (exp y + 1) + 1 ≠ 0) :
    (40 - (40 - exp y) / (exp y + 1)) / ((40 - exp y) / (exp y + 1) + 1) * exp (-y) = 1 := by
  simp only [Real.exp_add, Real.exp_sub, Real.exp_neg]
  field_simp
  ring

/-- The ratio py/(1 − py) of the fractions frozen in the upper and lower orientations equals the Boltzmann factor exp(−y). -/
theorem frozen_population_ratio_eq_boltzmann_factor (y py : ℝ) (hy : 0 < y) (hne : 1 - py ≠ 0) (epy : py = 1 / (exp y + 1)) :
    py / (1 - py) = exp (-y) := by
  subst epy
  simp only [Real.exp_add, Real.exp_sub, Real.exp_neg]
  field_simp
  ring

/-- The temperature derivative of en/(exp(en/T) + 1), the equilibrium orientational energy per unit divided by k, is (en/T)²·exp(en/T)/(exp(en/T) + 1)². This is the Schottky heat capacity per unit divided by k. -/
theorem schottky_heat_capacity_from_mean_energy (en T : ℝ) (hen : 0 < en) (hT : 0 < T) :
    deriv (fun T ↦ en / (exp (en / T) + 1)) T = (en / T) ^ 2 * exp (en / T) / (exp (en / T) + 1) ^ 2 := by
  have hder : HasDerivAt (fun T ↦ en / (exp (en / T) + 1)) _ T :=
    (hasDerivAt_const _ en).fun_div (((hasDerivAt_const _ en).fun_div (hasDerivAt_id' _) (by positivity)).exp.add_const 1) (by positivity)
  rw [hder.deriv]
  ring

/-- The derivative with respect to u of −1/(exp(u) + 1), the negative of the equilibrium fraction in the upper orientation, is exp(u)/(exp(u) + 1)². -/
theorem deriv_neg_upper_fraction (u : ℝ) (hu : 0 < u) :
    deriv (fun u ↦ (-1) / (exp u + 1)) u = exp u / (exp u + 1) ^ 2 := by
  have hder : HasDerivAt (fun u ↦ (-1) / (exp u + 1)) _ u :=
    (hasDerivAt_const _ (-1)).fun_div ((hasDerivAt_id' _).exp.add_const 1) (by positivity)
  rw [hder.deriv]
  ring

/-- For u > 0, −ln(1 + exp(−u)) is an antiderivative of the equilibrium fraction 1/(exp(u) + 1) in the upper orientation. -/
theorem antiderivative_of_upper_fraction (u : ℝ) (hu : 0 < u) :
    deriv (fun u ↦ -log (1 + exp (-u))) u = 1 / (exp u + 1) := by
  have hder : HasDerivAt (fun u ↦ -log (1 + exp (-u))) _ u :=
    (((hasDerivAt_id' _).fun_neg.exp.const_add 1).log (by positivity)).fun_neg
  rw [hder.deriv]
  simp only [Real.exp_add, Real.exp_sub, Real.exp_neg]
  field_simp

/-- The residual entropy per unit divided by k, s(y), has the derivative −y·exp(y)/(exp(y) + 1)² with respect to the reduced bias y > 0. -/
theorem deriv_residual_entropy_wrt_bias (y : ℝ) (hy : 0 < y) :
    deriv (fun y ↦ log (1 + exp (-y)) + y / (exp y + 1)) y = (-y) * exp y / (exp y + 1) ^ 2 := by
  have hder : HasDerivAt (fun y ↦ log (1 + exp (-y)) + y / (exp y + 1)) _ y :=
    (((hasDerivAt_id' _).fun_neg.exp.const_add 1).log (by positivity)).fun_add ((hasDerivAt_id' _).fun_div ((hasDerivAt_id' _).exp.add_const 1) (by positivity))
  rw [hder.deriv]
  simp only [Real.exp_add, Real.exp_sub, Real.exp_neg]
  field_simp
  ring

/-- For orientations frozen at T_f and released at T_u, the spectroscopic minus calorimetric entropy divided by Nk is given by ln(1 + exp(−u)) + py·u, with u = ε/(kT_u). The derivative of this expression with respect to u is the frozen fraction py minus the equilibrium fraction 1/(exp(u) + 1) at T_u. -/
theorem deriv_entropy_difference_for_delayed_release (y u py : ℝ) (hy : 0 < y) (hu : 0 < u) (epy : py = 1 / (exp y + 1)) :
    deriv (fun u ↦ log (1 + exp (-u)) + 1 / (exp y + 1) * u) u = py - 1 / (exp u + 1) := by
  subst epy
  have hder : HasDerivAt (fun u ↦ log (1 + exp (-u)) + 1 / (exp y + 1) * u) _ u :=
    (((hasDerivAt_id' _).fun_neg.exp.const_add 1).log (by positivity)).fun_add ((hasDerivAt_id' _).const_mul (1 / (exp y + 1)))
  rw [hder.deriv]
  simp only [Real.exp_add, Real.exp_sub, Real.exp_neg]
  field_simp
  ring

end ResidualEntropyOfACrystalWith
